import Mathlib

/-!
# Ripple growth on an electrodeposited surface and the Wagner length

A metal grows by electrodeposition from a thick, uniform electrolyte of conductivity sg at mean current density j0. With Ohm's law, isotropic interfacial energy γ and a local rate law, a small ripple of wavenumber k grows at the rate Oms·k·(j0 − sg·Us·k²)/(1 + W·k), taken as given here. Oms is the volume deposited per unit charge, and Us = γ·Oms. The Wagner length W is sg times the derivative of overpotential with respect to current density at j0. Further, kcs is the neutral wavenumber, q = k/kcs, ws = W·kcs, and gq is the dimensionless growth rate. The coordinate x runs along the electrode; z is height above the mean surface. For an electrolyte bounded by an equipotential plane at height Ls, Ks = k·coth(k·Ls). In Tafel's law, the overpotential at current density y is bs·ln y plus a constant.
-/

open Real

namespace RippleGrowthOnAnElectrodepositedSurface

/-- With kcs = √(j0/(sg·Us)), the growth rate at wavenumber q·kcs and Wagner length ws/kcs equals Oms·j0·kcs·gq, where gq = q(1 − q²)/(1 + ws·q). -/
theorem growth_rate_in_dimensionless_form (sg j0 Us Oms q ws gq kcs : ℝ) (hsg : 0 < sg) (hj0 : 0 < j0) (hUs : 0 < Us)
    (hOms : 0 < Oms) (hq : 0 < q) (hws : 0 < ws) (egq : gq = q * (1 - q ^ 2) / (1 + ws * q))
    (ekcs : kcs = √(j0 / (sg * Us))) :
    Oms * (q * kcs) * (j0 - sg * Us * (q * kcs) ^ 2) / (1 + ws / kcs * (q * kcs)) = Oms * j0 * kcs * gq := by
  subst ekcs egq
  grind

/-- When ws is replaced by (1 − 3q²)/(2q³), the value given by the fastest-ripple condition 3q² + 2·ws·q³ = 1, the dimensionless growth rate q(1 − q²)/(1 + ws·q) equals 2q³. This holds for q > 0 and a nonzero denominator. -/
theorem dimensionless_rate_under_fastest_ripple_condition (q : ℝ) (hq : 0 < q) (hne : 1 + (1 - 3 * q ^ 2) / (2 * q ^ 3) * q ≠ 0) :
    q * (1 - q ^ 2) / (1 + (1 - 3 * q ^ 2) / (2 * q ^ 3) * q) = 2 * q ^ 3 := by
  grind

/-- In an electrolyte layer of depth Ls, the potential disturbance of unit amplitude, sinh(k(Ls − z))/sinh(k·Ls)·cos(kx), has the z-derivative −Ks·cos(kx) at z = 0, stated for x > 0. -/
theorem surface_gradient_of_disturbance_in_finite_layer (x k Ls Ks : ℝ) (hx : 0 < x) (hk : 0 < k) (hLs : 0 < Ls)
    (eKs : Ks = k * cosh (k * Ls) / sinh (k * Ls)) :
    deriv (fun z ↦ sinh (k * (Ls - z)) / sinh (k * Ls) * cos (k * x)) 0 = (-Ks) * cos (k * x) := by
  subst eKs
  have hder : HasDerivAt (fun z ↦ sinh (k * (Ls - z)) / sinh (k * Ls) * cos (k * x)) _ 0 :=
    ((((hasDerivAt_id' _).const_sub Ls).const_mul k).sinh.div_const (sinh (k * Ls))).mul_const (cos (k * x))
  rw [hder.deriv]
  ring

/-- For the Tafel law, the Wagner length, sg times the derivative of bs·ln y with respect to y at y = j0, equals sg·bs/j0. -/
theorem wagner_length_for_tafel_law (sg j0 bs : ℝ) (hsg : 0 < sg) (hj0 : 0 < j0) (hbs : 0 < bs) :
    sg * deriv (fun y ↦ bs * log y) j0 = sg * bs / j0 := by
  have hder : HasDerivAt (fun y ↦ bs * log y) _ j0 :=
    ((hasDerivAt_id' _).log (by positivity)).const_mul bs
  rw [hder.deriv]
  ring

end RippleGrowthOnAnElectrodepositedSurface
